import Mathlib

/-!
# Isolated vacancies and divacancies in a two-site cell and a dilute crystal

Vacancies in a crystal occur singly or as adjacent pairs (divacancies).

The first model is a cell of two neighbouring sites. Relative to both sites filled, a vacancy at one chosen site has weight x and two vacancies have weight b·x². Qx is the sum of the weights of all four states.

The second model is a dilute crystal with independent defects, no clusters larger than pairs, and z nearest neighbours per site. B is 1/(kT). A single vacancy has formation enthalpy hv and formation entropy s·k; a pair has 2·hv − g and (2·s − t)·k. These quantities are independent of temperature, and hv, g, s and t are positive. The Boltzmann factor of one vacancy is xs, and bs is the binding factor of a pair. Per lattice site there are d1 isolated vacancies and d2 divacancies; ws is the share of vacant sites that belong to pairs.
-/

open Real

namespace IsolatedVacanciesAndDivacanciesInA

/-- In the two-site cell, the number of divacancies per site times the probability that both sites are filled equals b/2 times the square of the number of isolated vacancies per site. -/
theorem divacancy_equilibrium_law_in_two_site_cell (x b Qx : ℝ) (hx : 0 < x) (hb : 0 < b) (eQx : Qx = 1 + 2 * x + b * x ^ 2) :
    b * x ^ 2 / (2 * Qx) * (1 / Qx) = b * (x / Qx) ^ 2 / 2 := by
  subst eQx
  field_simp

/-- In the dilute crystal, the apparent formation enthalpy, which is minus the derivative of the logarithm of the vacant-site fraction with respect to B, equals the mean of hv and 2·hv − g with weights d1 and 2·d2. -/
theorem apparent_formation_enthalpy_eq_weighted_mean (B hv g s t z xs d1 bs d2 : ℝ) (hB : 0 < B) (hhv : 0 < hv) (hg : 0 < g) (hs : 0 < s)
    (ht : 0 < t) (hz : 0 < z) (exs : xs = exp (s - B * hv)) (ed1 : d1 = xs)
    (ebs : bs = exp (B * g - t)) (ed2 : d2 = z * bs * xs ^ 2 / 2) :
    -deriv (fun B ↦ log (exp (s - B * hv) + 2 * (z * exp (B * g - t) * (exp (s - B * hv)) ^ 2 / 2))) B = (hv * d1 + 2 * d2 * (2 * hv - g)) / (d1 + 2 * d2) := by
  subst ed2 ebs ed1 exs
  have hder : HasDerivAt (fun B ↦ log (exp (s - B * hv) + 2 * (z * exp (B * g - t) * (exp (s - B * hv)) ^ 2 / 2))) _ B :=
    ((((hasDerivAt_id' _).mul_const hv).const_sub s).exp.fun_add (((((((hasDerivAt_id' _).mul_const g).sub_const t).exp.const_mul z).fun_mul ((((hasDerivAt_id' _).mul_const hv).const_sub s).exp.fun_pow 2)).div_const 2).const_mul 2)).log (by positivity)
  rw [hder.deriv]
  ring

/-- In the dilute crystal, the mean of hv and 2·hv − g with weights d1 and 2·d2 equals hv plus hv − g times the share of vacant sites that belong to pairs. -/
theorem weighted_mean_enthalpy_in_terms_of_pair_share (B hv g s t z xs d1 bs d2 ws : ℝ) (hB : 0 < B) (hhv : 0 < hv) (hg : 0 < g) (hs : 0 < s)
    (ht : 0 < t) (hz : 0 < z) (exs : xs = exp (s - B * hv)) (ed1 : d1 = xs)
    (ebs : bs = exp (B * g - t)) (ed2 : d2 = z * bs * xs ^ 2 / 2)
    (ews : ws = 2 * d2 / (d1 + 2 * d2)) :
    (hv * d1 + 2 * d2 * (2 * hv - g)) / (d1 + 2 * d2) = hv + (hv - g) * ws := by
  subst ews ed2 ebs ed1 exs
  field_simp
  ring

end IsolatedVacanciesAndDivacanciesInA
